import Mathlib

/-!
# Decay of a bright vibrational state through a leaking doorway state

A bright vibrational state, prepared at time t = 0, couples with real matrix element v to one doorway state, which leaks into a flat continuum with population width G. The bright state has no direct continuum coupling. Units have ħ = 1. The detuning, bright-state energy minus doorway energy, is Dl (called b in one theorem). The weak-coupling width of the bright state is Gw = v²G/(Dl² + G²/4), and eta = v²/(Dl² + G²/4) measures the coupling strength.

Measured from the bright-state energy, the poles z of its Green's function solve z² + wz = s, where s = v² and w = Dl + iG/2; the theorem on the pole treats only real positive w. On resonance, with both energies set to zero and |v| > G/4, the bright-state amplitude oscillates with angular frequency Om = √(v² − G²/16).
-/

open Real

namespace DecayOfABrightVibrationalState

/-- For real positive w, the pole (w/2)(−1 + √(1 + 4s/w²)) has derivative 1/w with respect to the squared coupling s at s = 0. -/
theorem pole_derivative_in_squared_coupling_at_zero (w : ℝ) (hw : 0 < w) :
    deriv (fun s ↦ w / 2 * ((-1) + √(1 + 4 * s / w ^ 2))) 0 = 1 / w := by
  have hder : HasDerivAt (fun s ↦ w / 2 * ((-1) + √(1 + 4 * s / w ^ 2))) _ 0 :=
    ((((((hasDerivAt_id' _).const_mul 4).div_const (w ^ 2)).const_add 1).sqrt (by positivity)).const_add (-1)).const_mul (w / 2)
  rw [hder.deriv]
  grind

/-- At zero detuning, the weak-coupling width equals 4v²/G. -/
theorem weak_coupling_width_on_resonance (v G : ℝ) (hv : 0 < v) (hG : 0 < G) (hne : 0 ^ 2 + G ^ 2 / 4 ≠ 0) :
    v ^ 2 * G / (0 ^ 2 + G ^ 2 / 4) = 4 * v ^ 2 / G := by
  field_simp
  ring

/-- For positive detuning b and doorway width 2b, the weak-coupling width equals v²/b. -/
theorem weak_coupling_width_when_doorway_width_is_twice_detuning (v b : ℝ) (hv : 0 < v) (hb : 0 < b) :
    v ^ 2 * (2 * b) / (b ^ 2 + (2 * b) ^ 2 / 4) = v ^ 2 / b := by
  field_simp
  ring

/-- The resonant bright-state amplitude exp(−Gt/4)·[cos(Om·t) + (G/(4·Om))·sin(Om·t)] has time derivative −(Om² + G²/16)·exp(−Gt/4)·sin(Om·t)/Om. -/
theorem time_derivative_of_damped_beat_amplitude (G t Om : ℝ) (hG : 0 < G) (ht : 0 < t) (hOm : 0 < Om) :
    deriv (fun t ↦ exp ((-G) * t / 4) * (cos (Om * t) + G / (4 * Om) * sin (Om * t))) t = (-(Om ^ 2 + G ^ 2 / 16)) * exp ((-G) * t / 4) * sin (Om * t) / Om := by
  have hder : HasDerivAt (fun t ↦ exp ((-G) * t / 4) * (cos (Om * t) + G / (4 * Om) * sin (Om * t))) _ t :=
    (((hasDerivAt_id' _).const_mul (-G)).div_const 4).exp.fun_mul (((hasDerivAt_id' _).const_mul Om).cos.fun_add (((hasDerivAt_id' _).const_mul Om).sin.const_mul (G / (4 * Om))))
  rw [hder.deriv]
  field_simp
  ring

/-- The weak-coupling lifetime 1/Gw and the doorway lifetime 1/G add up to (1 + eta)/Gw. -/
theorem sum_of_weak_coupling_and_doorway_lifetimes (v G Dl Gw eta : ℝ) (hv : 0 < v) (hG : 0 < G) (hne : Dl ^ 2 + G ^ 2 / 4 ≠ 0)
    (hne1 : Gw ≠ 0) (eGw : Gw = v ^ 2 * G / (Dl ^ 2 + G ^ 2 / 4))
    (eeta : eta = v ^ 2 / (Dl ^ 2 + G ^ 2 / 4)) :
    1 / Gw + 1 / G = (1 + eta) / Gw := by
  subst eeta eGw
  field_simp

end DecayOfABrightVibrationalState
